import Mathlib

/-!
# Sensitivity of an extrapolated oxide onset time to two readings

Tin oxide grows on the surface of a solder paste held at constant temperature. Once the activator that removes the oxide is practically used up, the amount of oxide per area rises linearly in time. Two readings are taken as lying on this line: A is the number of SnO units per area at the earlier reading, B the number at the later one, and Dl is the time between them. The growth rate is then (B − A)/Dl. Extended backwards, the line reaches zero oxide at the time (−A)·Dl/(B − A), counted from the earlier reading, so that a negative value lies before it. A, B and Dl are positive, and A and B differ. The derivatives of this time with respect to A and B give its first-order response to errors in the readings.
-/

open Real

namespace SensitivityOfAnExtrapolatedOxideOnset

/-- With B and Dl fixed, the derivative of the extrapolated zero-oxide time with respect to the earlier reading A is −(1 + A/(B − A)) divided by the growth rate (B − A)/Dl. -/
theorem deriv_zero_oxide_time_wrt_earlier_reading (A B Dl : ℝ) (hA : 0 < A) (hB : 0 < B) (hDl : 0 < Dl) (hne : B - A ≠ 0) :
    deriv (fun A ↦ (-A) * Dl / (B - A)) A = (-(1 + A / (B - A))) * Dl / (B - A) := by
  have hder : HasDerivAt (fun A ↦ (-A) * Dl / (B - A)) _ A :=
    ((hasDerivAt_id' _).fun_neg.mul_const Dl).fun_div ((hasDerivAt_id' _).const_sub B) hne
  rw [hder.deriv]
  field_simp
  ring

/-- With A and Dl fixed, the derivative of the extrapolated zero-oxide time with respect to the later reading B is A/(B − A) divided by the growth rate (B − A)/Dl. -/
theorem deriv_zero_oxide_time_wrt_later_reading (A B Dl : ℝ) (hA : 0 < A) (hB : 0 < B) (hDl : 0 < Dl) (hne : B - A ≠ 0) :
    deriv (fun B ↦ (-A) * Dl / (B - A)) B = A / (B - A) * Dl / (B - A) := by
  have hder : HasDerivAt (fun B ↦ (-A) * Dl / (B - A)) _ B :=
    (hasDerivAt_const _ ((-A) * Dl)).fun_div ((hasDerivAt_id' _).sub_const A) hne
  rw [hder.deriv]
  field_simp
  ring

end SensitivityOfAnExtrapolatedOxideOnset
